import Mathlib

/-!
# Thermal noise of passive lossy two-ports: load matching, cascades and a following amplifier

A thermal one-port of resistance r delivers to a load of resistance rl, with reactances cancelled, its open-circuit noise-voltage density times rl/(r + rl)². For two-ports, the Rayleigh–Jeans form is assumed: a passive stage with available loss L (reciprocal available gain) at uniform temperature T adds the noise temperature (1 − 1/L)T at its output, or (L − 1)T referred to its input. Available losses multiply and uncorrelated noise densities add.

l1 and l2 are the available losses of the first and second stage, each for the source impedance it sees; t1 and t2 are their physical temperatures. For two equally warm stages, tt is their common temperature. In the amplifier theorem, tt is instead the ratio T/T0 of the passive stage's temperature to T0 = 290 K, and nf is the noise factor of the amplifier following that stage, taken for the stage's output impedance.
-/

open Real

namespace ThermalNoiseOfPassiveLossyTwo

/-- The load factor rl/(r + rl)² falls short of its matched value 1/(4r) by (r − rl)²/(4r(r + rl)²). -/
theorem load_factor_shortfall_from_matched_value (r rl : ℝ) (hr : 0 < r) (hrl : 0 < rl) :
    1 / (4 * r) - rl / (r + rl) ^ 2 = (r - rl) ^ 2 / (4 * r * (r + rl) ^ 2) := by
  field_simp
  ring

/-- The output noise temperature added by two cascaded passive stages, referred to the input by the total loss l1·l2, equals (l1 − 1)·t1 + (l1·l2 − l1)·t2. Each physical temperature is weighted by the growth of the cumulative loss in its stage. -/
theorem two_stage_noise_temperature_referred_to_input (l1 l2 t1 t2 : ℝ) (hl1 : 0 < l1) (hl2 : 0 < l2) (ht1 : 0 < t1) (ht2 : 0 < t2) :
    l1 * l2 * ((1 - 1 / l1) * t1 / l2 + (1 - 1 / l2) * t2) = (l1 - 1) * t1 + (l1 * l2 - l1) * t2 := by
  field_simp

/-- For two passive stages at the same temperature tt, the noise temperatures referred to the cascade input sum to (l1·l2 − 1)·tt, that of a single stage with loss l1·l2. -/
theorem equal_temperature_stages_add_like_single_loss (l1 l2 tt : ℝ) (hl1 : 0 < l1) (hl2 : 0 < l2) (htt : 0 < tt) :
    (l1 - 1) * tt + l1 * (l2 - 1) * tt = (l1 * l2 - 1) * tt := by
  ring

/-- For a passive stage followed by an amplifier, with tt = T/T0, the total noise factor 1 + (l1 − 1)·tt + l1·(nf − 1) minus the product l1·nf equals (l1 − 1)(tt − 1), which does not contain the amplifier's noise factor. -/
theorem total_noise_factor_minus_loss_times_amplifier_factor (l1 tt nf : ℝ) (hl1 : 0 < l1) (htt : 0 < tt) (hnf : 0 < nf) :
    1 + (l1 - 1) * tt + l1 * (nf - 1) - l1 * nf = (l1 - 1) * (tt - 1) := by
  ring

end ThermalNoiseOfPassiveLossyTwo
